import Mathlib

/-!
# Tin coverage and mirror erosion under tin ions and neutrals

A mirror is hit by tin neutrals and tin ions. Tin occupies one layer with ns sites per area; ions land regardless of where it sits, and sputtered atoms do not return. Per mirror area, fn is the flux of sticking neutrals and fi that of all ions. Each ion is retained with probability sr and removes on average yt tin atoms where it hits tin, or ym mirror atoms where it hits bare mirror. The fraction of sites holding tin is c0 initially, ct at time t, cs in the steady state and q when prescribed; tau is the settling time constant. price is the steady mirror loss rate per area at coverage q. In pulsed operation, each period brings phn sticking neutrals per site at once, then phi ions per site; cp is the repeating coverage after x ions per site.
-/

open Real

namespace TinCoverageAndMirrorErosionUnder

/-- The coverage that relaxes exponentially from c0 towards cs with time constant tau satisfies the tin balance: ns times its time derivative equals the tin gain fn + sr·fi minus the sputtering loss yt·fi·ct. -/
theorem exponential_coverage_satisfies_tin_balance (fn fi sr yt ns t c0 cs tau ct : ℝ) (hfn : 0 < fn) (hfi : 0 < fi) (hsr : 0 < sr)
    (hyt : 0 < yt) (hns : 0 < ns) (ht : 0 < t) (hc0 : 0 < c0)
    (ecs : cs = (fn + sr * fi) / (yt * fi)) (etau : tau = ns / (yt * fi))
    (ect : ct = cs + (c0 - cs) * exp ((-t) / tau)) :
    ns * deriv (fun t ↦ (fn + sr * fi) / (yt * fi) + (c0 - (fn + sr * fi) / (yt * fi)) * exp ((-t) / (ns / (yt * fi)))) t = fn + sr * fi - yt * fi * ct := by
  subst ect etau ecs
  have hder : HasDerivAt (fun t ↦ (fn + sr * fi) / (yt * fi) + (c0 - (fn + sr * fi) / (yt * fi)) * exp ((-t) / (ns / (yt * fi)))) _ t :=
    (((hasDerivAt_id' _).fun_neg.div_const (ns / (yt * fi))).exp.const_mul (c0 - (fn + sr * fi) / (yt * fi))).const_add ((fn + sr * fi) / (yt * fi))
  rw [hder.deriv]
  field_simp
  ring

/-- At time zero, the exponentially relaxing coverage equals the initial coverage c0. -/
theorem exponential_coverage_starts_at_initial_value (fn fi sr yt ns c0 : ℝ) (hfn : 0 < fn) (hfi : 0 < fi) (hsr : 0 < sr) (hyt : 0 < yt)
    (hns : 0 < ns) (hc0 : 0 < c0) :
    (fn + sr * fi) / (yt * fi) + (c0 - (fn + sr * fi) / (yt * fi)) * exp ((-0) / (ns / (yt * fi))) = c0 := by
  norm_num

/-- At the steady coverage cs, the mirror loss rate ym·fi·(1 − cs) equals (ym/yt)·((yt − sr)·fi − fn). -/
theorem steady_mirror_loss_in_terms_of_fluxes (fn fi sr yt ym cs : ℝ) (hfn : 0 < fn) (hfi : 0 < fi) (hsr : 0 < sr) (hyt : 0 < yt)
    (hym : 0 < ym) (ecs : cs = (fn + sr * fi) / (yt * fi)) :
    ym * fi * (1 - cs) = ym / yt * ((yt - sr) * fi - fn) := by
  subst ecs
  field_simp
  ring

/-- While ions arrive without neutrals, the derivative of the repeating coverage with respect to the number x of ions per site is sr − yt·cp, the tin retained minus the tin sputtered per ion. -/
theorem pulsed_coverage_satisfies_tin_balance_during_ion_arrival (sr yt x phn phi cp : ℝ) (hsr : 0 < sr) (hyt : 0 < yt) (hx : 0 < x) (hphn : 0 < phn)
    (hphi : 0 < phi) (hne : 1 - exp ((-yt) * phi) ≠ 0)
    (ecp : cp = sr / yt + phn / (1 - exp ((-yt) * phi)) * exp ((-yt) * x)) :
    deriv (fun x ↦ sr / yt + phn / (1 - exp ((-yt) * phi)) * exp ((-yt) * x)) x = sr - yt * cp := by
  subst ecp
  have hder : HasDerivAt (fun x ↦ sr / yt + phn / (1 - exp ((-yt) * phi)) * exp ((-yt) * x)) _ x :=
    (((hasDerivAt_id' _).const_mul (-yt)).exp.const_mul (phn / (1 - exp ((-yt) * phi)))).const_add (sr / yt)
  rw [hder.deriv]
  field_simp
  ring

/-- With the ion flux set to fn/(yt·q − sr), the steady mirror loss rate is ym·fn·(1 − q)/(yt·q − sr). -/
theorem steady_mirror_loss_at_prescribed_coverage (fn sr yt ym q price : ℝ) (hfn : 0 < fn) (hsr : 0 < sr) (hyt : 0 < yt) (hym : 0 < ym)
    (hq : 0 < q) (hne : yt * q - sr ≠ 0) (hne1 : yt * (fn / (yt * q - sr)) ≠ 0)
    (eprice : price = ym * fn * (1 - q) / (yt * q - sr)) :
    ym * (fn / (yt * q - sr)) * (1 - (fn + sr * (fn / (yt * q - sr))) / (yt * (fn / (yt * q - sr)))) = price := by
  subst eprice
  field_simp
  ring

/-- At fixed neutral flux, the derivative of the steady mirror loss rate with respect to the prescribed coverage q is −ym·fn·(yt − sr)/(yt·q − sr)². -/
theorem derivative_of_mirror_loss_with_respect_to_coverage (fn sr yt ym q : ℝ) (hfn : 0 < fn) (hsr : 0 < sr) (hyt : 0 < yt) (hym : 0 < ym)
    (hq : 0 < q) (hne : yt * q - sr ≠ 0) (hne1 : (yt * q - sr) ^ 2 ≠ 0) :
    deriv (fun q ↦ ym * fn * (1 - q) / (yt * q - sr)) q = (-ym) * fn * (yt - sr) / (yt * q - sr) ^ 2 := by
  have hder : HasDerivAt (fun q ↦ ym * fn * (1 - q) / (yt * q - sr)) _ q :=
    (((hasDerivAt_id' _).const_sub 1).const_mul (ym * fn)).fun_div (((hasDerivAt_id' _).const_mul yt).sub_const sr) hne
  rw [hder.deriv]
  ring

end TinCoverageAndMirrorErosionUnder
